import Mathlib

/-!
# Steady magnon flux between two contacts on a magnetic insulator

Magnons diffuse steadily through a magnetic insulator at uniform temperature, from an injector at x=0 to a detector at x=d. Dm is the diffusion constant, L = √(Dm·τ) the diffusion length for lifetime τ, and xi = d/L. The excess magnon density n obeys d²n/dx² = n/L², and the magnon number flux is J = −Dm·dn/dx (spin current density ħJ). The contacts respond linearly: J(0) = vI·(n0−n(0)) and J(d) = vD·n(d), where n0 is the excess density in equilibrium with the injector's spin accumulation. The contact velocities are vI = Dm/(rI·L) and vD = Dm/(rD·L), with dimensionless contact resistances rI and rD.

The theorems take as given the density profile
n(x) = Cc·[sinh((d−x)/L) + rD·cosh((d−x)/L)],
with amplitude
Cc = n0/[(1+rI·rD)·sinh(d/L) + (rI+rD)·cosh(d/L)].
Jx, Jin and Jd are its fluxes at x, at the injector and at the detector.
-/

open Real

namespace SteadyMagnonFluxBetweenTwoContacts

/-- The diffusive flux of the density profile at position x is (Dm·Cc/L)·[cosh((d−x)/L) + rD·sinh((d−x)/L)]. -/
theorem flux_of_density_profile (x d L Dm n0 rI rD Cc Jx : ℝ) (hx : 0 < x) (hd : 0 < d) (hL : 0 < L) (hDm : 0 < Dm)
    (hn0 : 0 < n0) (hrI : 0 < rI) (hrD : 0 < rD)
    (eCc : Cc = n0 / ((1 + rI * rD) * sinh (d / L) + (rI + rD) * cosh (d / L)))
    (eJx : Jx = (-Dm) * deriv (fun x ↦ n0 / ((1 + rI * rD) * sinh (d / L) + (rI + rD) * cosh (d / L)) * (sinh ((d - x) / L) + rD * cosh ((d - x) / L))) x) :
    Jx = Dm * Cc / L * (cosh ((d - x) / L) + rD * sinh ((d - x) / L)) := by
  subst eJx eCc
  have hder : HasDerivAt (fun x ↦ n0 / ((1 + rI * rD) * sinh (d / L) + (rI + rD) * cosh (d / L)) * (sinh ((d - x) / L) + rD * cosh ((d - x) / L))) _ x :=
    ((((hasDerivAt_id' _).const_sub d).div_const L).sinh.fun_add ((((hasDerivAt_id' _).const_sub d).div_const L).cosh.const_mul rD)).const_mul (n0 / ((1 + rI * rD) * sinh (d / L) + (rI + rD) * cosh (d / L)))
  rw [hder.deriv]
  ring

/-- At the detector, the diffusive flux of the profile equals the contact velocity vD = Dm/(rD·L) times the density n(d). -/
theorem profile_satisfies_detector_condition (d L Dm n0 rI rD Jd : ℝ) (hd : 0 < d) (hL : 0 < L) (hDm : 0 < Dm) (hn0 : 0 < n0)
    (hrI : 0 < rI) (hrD : 0 < rD)
    (eJd : Jd = (-Dm) * deriv (fun x ↦ n0 / ((1 + rI * rD) * sinh (d / L) + (rI + rD) * cosh (d / L)) * (sinh ((d - x) / L) + rD * cosh ((d - x) / L))) d) :
    Jd = Dm / (rD * L) * (n0 / ((1 + rI * rD) * sinh (d / L) + (rI + rD) * cosh (d / L)) * (sinh ((d - d) / L) + rD * cosh ((d - d) / L))) := by
  subst eJd
  have hder : HasDerivAt (fun x ↦ n0 / ((1 + rI * rD) * sinh (d / L) + (rI + rD) * cosh (d / L)) * (sinh ((d - x) / L) + rD * cosh ((d - x) / L))) _ d :=
    ((((hasDerivAt_id' _).const_sub d).div_const L).sinh.fun_add ((((hasDerivAt_id' _).const_sub d).div_const L).cosh.const_mul rD)).const_mul (n0 / ((1 + rI * rD) * sinh (d / L) + (rI + rD) * cosh (d / L)))
  rw [hder.deriv]
  simp only [Real.sinh_eq, Real.cosh_eq, Real.tanh_eq_sinh_div_cosh]
  field_simp
  ring

/-- At the injector, the diffusive flux of the profile equals the contact velocity vI = Dm/(rI·L) times the density difference n0 − n(0). -/
theorem profile_satisfies_injector_condition (d L Dm n0 rI rD Jin : ℝ) (hd : 0 < d) (hL : 0 < L) (hDm : 0 < Dm) (hn0 : 0 < n0)
    (hrI : 0 < rI) (hrD : 0 < rD)
    (eJin : Jin = (-Dm) * deriv (fun x ↦ n0 / ((1 + rI * rD) * sinh (d / L) + (rI + rD) * cosh (d / L)) * (sinh ((d - x) / L) + rD * cosh ((d - x) / L))) 0) :
    Jin = Dm / (rI * L) * (n0 - n0 / ((1 + rI * rD) * sinh (d / L) + (rI + rD) * cosh (d / L)) * (sinh ((d - 0) / L) + rD * cosh ((d - 0) / L))) := by
  subst eJin
  have hder : HasDerivAt (fun x ↦ n0 / ((1 + rI * rD) * sinh (d / L) + (rI + rD) * cosh (d / L)) * (sinh ((d - x) / L) + rD * cosh ((d - x) / L))) _ 0 :=
    ((((hasDerivAt_id' _).const_sub d).div_const L).sinh.fun_add ((((hasDerivAt_id' _).const_sub d).div_const L).cosh.const_mul rD)).const_mul (n0 / ((1 + rI * rD) * sinh (d / L) + (rI + rD) * cosh (d / L)))
  rw [hder.deriv]
  field_simp
  ring

/-- The flux of the profile at the detector is (Dm·n0/L)/[(1+rI·rD)·sinh(d/L) + (rI+rD)·cosh(d/L)]. -/
theorem detector_flux_with_finite_contact_resistances (d L Dm n0 rI rD Jd : ℝ) (hd : 0 < d) (hL : 0 < L) (hDm : 0 < Dm) (hn0 : 0 < n0)
    (hrI : 0 < rI) (hrD : 0 < rD)
    (eJd : Jd = (-Dm) * deriv (fun x ↦ n0 / ((1 + rI * rD) * sinh (d / L) + (rI + rD) * cosh (d / L)) * (sinh ((d - x) / L) + rD * cosh ((d - x) / L))) d) :
    Jd = Dm * n0 / L / ((1 + rI * rD) * sinh (d / L) + (rI + rD) * cosh (d / L)) := by
  subst eJd
  have hder : HasDerivAt (fun x ↦ n0 / ((1 + rI * rD) * sinh (d / L) + (rI + rD) * cosh (d / L)) * (sinh ((d - x) / L) + rD * cosh ((d - x) / L))) _ d :=
    ((((hasDerivAt_id' _).const_sub d).div_const L).sinh.fun_add ((((hasDerivAt_id' _).const_sub d).div_const L).cosh.const_mul rD)).const_mul (n0 / ((1 + rI * rD) * sinh (d / L) + (rI + rD) * cosh (d / L)))
  rw [hder.deriv]
  simp
  ring

/-- For the profile with perfectly absorbing contacts, rI = rD = 0, the flux at the detector is Dm·n0/(L·sinh(d/L)). -/
theorem detector_flux_at_zero_contact_resistance (d L Dm n0 : ℝ) (hd : 0 < d) (hL : 0 < L) (hDm : 0 < Dm) (hn0 : 0 < n0)
    (hne : (1 + 0 * 0) * sinh (d / L) + (0 + 0) * cosh (d / L) ≠ 0) :
    (-Dm) * deriv (fun x ↦ n0 / ((1 + 0 * 0) * sinh (d / L) + (0 + 0) * cosh (d / L)) * (sinh ((d - x) / L) + 0 * cosh ((d - x) / L))) d = Dm * n0 / (L * sinh (d / L)) := by
  have hder : HasDerivAt (fun x ↦ n0 / ((1 + 0 * 0) * sinh (d / L) + (0 + 0) * cosh (d / L)) * (sinh ((d - x) / L) + 0 * cosh ((d - x) / L))) _ d :=
    ((((hasDerivAt_id' _).const_sub d).div_const L).sinh.fun_add ((((hasDerivAt_id' _).const_sub d).div_const L).cosh.const_mul 0)).const_mul (n0 / ((1 + 0 * 0) * sinh (d / L) + (0 + 0) * cosh (d / L)))
  rw [hder.deriv]
  simp
  ring

/-- For the profile with perfectly absorbing contacts, rI = rD = 0, the flux at the injector is Dm·n0/(L·tanh(d/L)). -/
theorem injected_flux_at_zero_contact_resistance (d L Dm n0 : ℝ) (hd : 0 < d) (hL : 0 < L) (hDm : 0 < Dm) (hn0 : 0 < n0)
    (hne : (1 + 0 * 0) * sinh (d / L) + (0 + 0) * cosh (d / L) ≠ 0) :
    (-Dm) * deriv (fun x ↦ n0 / ((1 + 0 * 0) * sinh (d / L) + (0 + 0) * cosh (d / L)) * (sinh ((d - x) / L) + 0 * cosh ((d - x) / L))) 0 = Dm * n0 / (L * tanh (d / L)) := by
  have hder : HasDerivAt (fun x ↦ n0 / ((1 + 0 * 0) * sinh (d / L) + (0 + 0) * cosh (d / L)) * (sinh ((d - x) / L) + 0 * cosh ((d - x) / L))) _ 0 :=
    ((((hasDerivAt_id' _).const_sub d).div_const L).sinh.fun_add ((((hasDerivAt_id' _).const_sub d).div_const L).cosh.const_mul 0)).const_mul (n0 / ((1 + 0 * 0) * sinh (d / L) + (0 + 0) * cosh (d / L)))
  rw [hder.deriv]
  simp only [Real.sinh_eq, Real.cosh_eq, Real.tanh_eq_sinh_div_cosh]
  field_simp
  ring

/-- The weak-contact expression for the detector flux, which keeps only rI·rD·sinh(xi) in the denominator, equals vI·vD·n0·L/(Dm·sinh(xi)). -/
theorem weak_contact_flux_in_terms_of_contact_velocities (L Dm n0 rI rD xi : ℝ) (hL : 0 < L) (hDm : 0 < Dm) (hn0 : 0 < n0) (hrI : 0 < rI)
    (hrD : 0 < rD) (hxi : 0 < xi) :
    Dm * n0 / L / (rI * rD * sinh xi) = Dm / (rI * L) * (Dm / (rD * L)) * n0 * L / (Dm * sinh xi) := by
  field_simp

end SteadyMagnonFluxBetweenTwoContacts
